import Mathlib

/-!
# Spin strengths between neighbouring multiplets in LS coupling

A free ion in LS coupling has orbital, spin and total angular momentum quantum numbers L, S and J, here taken as positive real numbers. The spin component S_z connects multiplet J to J + 1 and J − 1. The strength of each connection is the squared matrix element of S_z, summed over the final states and averaged over the 2J + 1 states of multiplet J. Two sum rules fix the upward strength A⁺ and the downward strength A⁻: A⁺ + A⁻ = RJ and (J + 1)A⁺ − J·A⁻ = −KJ/3. Here gJ is the Landé factor, KJ is the value of 𝐋·𝐒 in multiplet J (angular momenta in units of ħ), and RJ = [S(S + 1) − (gJ − 1)²J(J + 1)]/3. With F(x) = [x² − (L − S)²][(L + S + 1)² − x²]/x, FJ stands for F(J) and FJ1 for F(J + 1).
-/

open Real

namespace SpinStrengthsBetweenNeighbouringMultipletsIn

/-- The sum-rule expression for the strength of S_z from multiplet J to J + 1, (J·RJ − KJ/3)/(2J + 1), equals F(J + 1)/(12(2J + 1)). -/
theorem upward_strength_sum_rule_form_eq_matrix_element_form (J L S FJ1 KJ gJ RJ : ℝ) (hJ : 0 < J) (hL : 0 < L) (hS : 0 < S)
    (eFJ1 : FJ1 = ((J + 1) ^ 2 - (L - S) ^ 2) * ((L + S + 1) ^ 2 - (J + 1) ^ 2) / (J + 1))
    (eKJ : KJ = (J * (J + 1) - L * (L + 1) - S * (S + 1)) / 2)
    (egJ : gJ = 1 + (J * (J + 1) + S * (S + 1) - L * (L + 1)) / (2 * J * (J + 1)))
    (eRJ : RJ = (S * (S + 1) - (gJ - 1) ^ 2 * J * (J + 1)) / 3) :
    (J * RJ - KJ / 3) / (2 * J + 1) = FJ1 / (12 * (2 * J + 1)) := by
  subst eRJ egJ eKJ eFJ1
  field_simp
  ring

/-- The sum-rule expression for the strength of S_z from multiplet J to J − 1, ((J + 1)·RJ + KJ/3)/(2J + 1), equals F(J)/(12(2J + 1)). -/
theorem downward_strength_sum_rule_form_eq_matrix_element_form (J L S FJ KJ gJ RJ : ℝ) (hJ : 0 < J) (hL : 0 < L) (hS : 0 < S)
    (eFJ : FJ = (J ^ 2 - (L - S) ^ 2) * ((L + S + 1) ^ 2 - J ^ 2) / J)
    (eKJ : KJ = (J * (J + 1) - L * (L + 1) - S * (S + 1)) / 2)
    (egJ : gJ = 1 + (J * (J + 1) + S * (S + 1) - L * (L + 1)) / (2 * J * (J + 1)))
    (eRJ : RJ = (S * (S + 1) - (gJ - 1) ^ 2 * J * (J + 1)) / 3) :
    ((J + 1) * RJ + KJ / 3) / (2 * J + 1) = FJ / (12 * (2 * J + 1)) := by
  subst eRJ egJ eKJ eFJ
  field_simp
  ring

end SpinStrengthsBetweenNeighbouringMultipletsIn
